import Mathlib

/-!
# Slit flow and capillary filling with viscous wall layers

An incompressible Newtonian liquid flows steadily, without wall slip, between parallel walls a distance w = 2H apart. A layer of thickness a at each wall has viscosity ms; the core between the layers has viscosity m. G is −dp/dx, with p the pressure and x the coordinate along the slit. The layers fill the fraction q = 2a/w = a/H of the slit, and v = m/ms is the viscosity ratio. Phi, also written f, is the total flow divided by the reference flow, which is that of a slit filled with liquid of viscosity m throughout, at the same w and G.

In capillary filling, the capillary pressure P drives the liquid into an initially dry slit, and the flow is taken as steady at each instant. Lt is the filled length at time t after the start. Viscous losses outside the slit flow are neglected.
-/

open Real

namespace SlitFlowAndCapillaryFillingWith

/-- The flow inside the two wall layers, divided by the reference flow, equals half the viscosity ratio m/ms times (a/H)²(3 − a/H). -/
theorem layer_flow_relative_to_reference_flow (G m ms H a : ℝ) (hG : 0 < G) (hm : 0 < m) (hms : 0 < ms) (hH : 0 < H) (ha : 0 < a) :
    G * a ^ 2 * (3 * H - a) / (3 * ms) / (2 * G * H ^ 3 / (3 * m)) = m / ms / 2 * (a / H) ^ 2 * (3 - a / H) := by
  field_simp

/-- The contribution of shear in the layers to the relative total flow, minus the relative flow inside the layers, equals 3vq(1 − q)(2 − q)/2. -/
theorem layer_shear_contribution_sub_layer_flow (q v : ℝ) (hq : 0 < q) (hv : 0 < v) :
    v * (3 * q - 3 * q ^ 2 + q ^ 3) - v * q ^ 2 * (3 - q) / 2 = 3 * v * q * (1 - q) * (2 - q) / 2 := by
  ring

/-- The weight 1 − (1 − q)³ of the layers' fluidity (inverse viscosity) in the relative total flow, minus their volume fraction q, equals q(1 − q)(2 − q). -/
theorem layer_fluidity_weight_sub_volume_fraction (q : ℝ) (hq : 0 < q) :
    1 - (1 - q) ^ 3 - q = q * (1 - q) * (2 - q) := by
  ring

/-- The slip length −(w/6)(1 − Phi), with which a uniform liquid of viscosity m would have the same total flow, equals −(1 − m/ms)(a − 2a²/w + 4a³/(3w²)). -/
theorem equivalent_slip_length_from_layer_properties (m ms w a Phi : ℝ) (hm : 0 < m) (hms : 0 < ms) (hw : 0 < w) (ha : 0 < a)
    (ePhi : Phi = (1 - 2 * a / w) ^ 3 + m / ms * (1 - (1 - 2 * a / w) ^ 3)) :
    (-(w / 6)) * (1 - Phi) = (-(1 - m / ms)) * (a - 2 * a ^ 2 / w + 4 * a ^ 3 / (3 * w ^ 2)) := by
  subst ePhi
  field_simp
  ring

/-- If the filled length follows √(w²Pft/(6m)) as a function of time, its time derivative at time t is w²fP/(12·m·Lt). -/
theorem front_speed_from_square_root_filling_law (m w t P f Lt : ℝ) (hm : 0 < m) (hw : 0 < w) (ht : 0 < t) (hP : 0 < P) (hf : 0 < f)
    (eLt : Lt = √(w ^ 2 * P * f * t / (6 * m))) :
    deriv (fun t ↦ √(w ^ 2 * P * f * t / (6 * m))) t = w ^ 2 * f * P / (12 * m * Lt) := by
  subst eLt
  have hder : HasDerivAt (fun t ↦ √(w ^ 2 * P * f * t / (6 * m))) _ t :=
    (((hasDerivAt_id' _).const_mul (w ^ 2 * P * f)).div_const (6 * m)).sqrt (by positivity)
  rw [hder.deriv]
  ring

end SlitFlowAndCapillaryFillingWith
